import Mathlib

/-!
# Trap-limited removal of hydrogen from a p-type layer

Dilute hydrogen leaves a uniform, isothermal p-type layer of thickness Ll with one blocked face and one perfect exit. Free hydrogen diffuses with diffusivity Dd and is captured by acceptors (density Nn, capture radius rr) at the diffusion-limited rate 4π·Dd·rr·Nn, written kk or kapsym. The immobile pairs dissociate at rate vv. The transport equations are linearized in the hydrogen density.

A spatial mode of wave number q would decay without traps at rate gg = Dd·q²; g0sym is this rate for the lowest mode, q = π/(2·Ll). With traps, a mode's slow and fast decay rates lm and lp are the roots of P(λ) = λ² − (gg+kk+vv)·λ + vv·gg. In the trap-limited case (capture much faster than dissociation, layer much thicker than the capture length √(Dd/kk)), the effective diffusivity is vv·Dd/kk and the slowest decay time is kapsym/(vv·g0sym).
-/

open Real

namespace TrapLimitedRemovalOfHydrogenFrom

/-- Half the mean square step of a free flight, Dd/kk, divided by the mean duration 1/vv + 1/kk of one release and capture cycle, equals the effective diffusivity vv·Dd/kk divided by 1 + vv/kk. -/
theorem half_mean_square_step_over_cycle_time (Dd kk vv : ℝ) (hDd : 0 < Dd) (hkk : 0 < kk) (hvv : 0 < vv) :
    Dd / kk / (1 / vv + 1 / kk) = vv * Dd / kk / (1 + vv / kk) := by
  field_simp

/-- The discriminant of the decay-rate polynomial P can be written as (gg + kk − vv)² + 4·kk·vv. -/
theorem decay_polynomial_discriminant (kk vv gg : ℝ) (hkk : 0 < kk) (hvv : 0 < vv) (hgg : 0 < gg) :
    (gg + kk + vv) ^ 2 - 4 * vv * gg = (gg + kk - vv) ^ 2 + 4 * kk * vv := by
  ring

/-- At the dissociation rate vv, the decay-rate polynomial P has the value −kk·vv. -/
theorem decay_polynomial_at_dissociation_rate (kk vv gg : ℝ) (hkk : 0 < kk) (hvv : 0 < vv) (hgg : 0 < gg) :
    vv ^ 2 - (gg + kk + vv) * vv + vv * gg = (-kk) * vv := by
  ring

/-- At the mode's trap-free decay rate gg, the decay-rate polynomial P has the value −kk·gg. -/
theorem decay_polynomial_at_trap_free_rate (kk vv gg : ℝ) (hkk : 0 < kk) (hvv : 0 < vv) (hgg : 0 < gg) :
    gg ^ 2 - (gg + kk + vv) * gg + vv * gg = (-kk) * gg := by
  ring

/-- At the sum kk + vv of the capture and dissociation rates, the decay-rate polynomial P has the value −kk·gg. -/
theorem decay_polynomial_at_capture_plus_dissociation_rate (kk vv gg : ℝ) (hkk : 0 < kk) (hvv : 0 < vv) (hgg : 0 < gg) :
    (kk + vv) ^ 2 - (gg + kk + vv) * (kk + vv) + vv * gg = (-kk) * gg := by
  ring

/-- At fixed capture and dissociation rates, the derivative of the slow decay rate lm with respect to the trap-free rate gg is (vv − lm)/(lp − lm). -/
theorem slow_rate_derivative_wrt_trap_free_rate (kk vv gg lm lp : ℝ) (hkk : 0 < kk) (hvv : 0 < vv) (hgg : 0 < gg) (hne : lp - lm ≠ 0)
    (elm : lm = (gg + kk + vv - √((gg + kk - vv) ^ 2 + 4 * kk * vv)) / 2)
    (elp : lp = (gg + kk + vv + √((gg + kk - vv) ^ 2 + 4 * kk * vv)) / 2) :
    deriv (fun gg ↦ (gg + kk + vv - √((gg + kk - vv) ^ 2 + 4 * kk * vv)) / 2) gg = (vv - lm) / (lp - lm) := by
  subst elp elm
  have hder : HasDerivAt (fun gg ↦ (gg + kk + vv - √((gg + kk - vv) ^ 2 + 4 * kk * vv)) / 2) _ gg :=
    ((((hasDerivAt_id' _).add_const kk).add_const vv).fun_sub ((((((hasDerivAt_id' _).add_const kk).sub_const vv).fun_pow 2).add_const (4 * kk * vv)).sqrt (by positivity))).div_const 2
  rw [hder.deriv]
  grind

/-- With one blocked face and one exit, the trap-limited decay time kapsym/(vv·g0sym) equals 16·rr·Nn·Ll²/(π·vv), which does not contain the free diffusivity Dd. -/
theorem trap_limited_time_one_exit (Ll Dd vv rr Nn g0sym kapsym : ℝ) (hLl : 0 < Ll) (hDd : 0 < Dd) (hvv : 0 < vv)
    (hrr : 0 < rr) (hNn : 0 < Nn) (eg0sym : g0sym = Dd * (π / (2 * Ll)) ^ 2)
    (ekapsym : kapsym = 4 * π * Dd * rr * Nn) :
    kapsym / (vv * g0sym) = 16 * rr * Nn * Ll ^ 2 / (π * vv) := by
  subst ekapsym eg0sym
  field_simp
  ring

/-- With the lowest wave number π/Ll of a layer whose two faces are both perfect exits, the trap-limited decay time kapsym/(vv·Dd·(π/Ll)²) equals 4·rr·Nn·Ll²/(π·vv). -/
theorem trap_limited_time_two_exits (Ll Dd vv rr Nn kapsym : ℝ) (hLl : 0 < Ll) (hDd : 0 < Dd) (hvv : 0 < vv) (hrr : 0 < rr)
    (hNn : 0 < Nn) (ekapsym : kapsym = 4 * π * Dd * rr * Nn) :
    kapsym / (vv * Dd * (π / Ll) ^ 2) = 4 * rr * Nn * Ll ^ 2 / (π * vv) := by
  subst ekapsym
  field_simp

/-- With the equilibrium constant of pairing K = 4π·Dd·rr/vv, the ratio Dd/(K·Nn) equals the effective diffusivity vv/(4π·rr·Nn). -/
theorem effective_diffusivity_from_pairing_constant (Dd vv rr Nn : ℝ) (hDd : 0 < Dd) (hvv : 0 < vv) (hrr : 0 < rr) (hNn : 0 < Nn) :
    Dd / (4 * π * Dd * rr / vv * Nn) = vv / (4 * π * rr * Nn) := by
  field_simp

end TrapLimitedRemovalOfHydrogenFrom
